import Mathlib

/-!
# Bonding state of an adsorbate on a semi-infinite chain

A semi-infinite chain has one orbital per site, with site energy zero and matrix element −bs between neighbours. An adsorbate with a single level es is coupled to the first chain site by the matrix element −ws. All orbitals are orthonormal, and the Hamiltonian acts on one electron. In a localised bonding state, the amplitude changes by the factor q from one chain site to the next, with 0 < q < 1, and the energy is E = −bs(q + 1/q). The symbol r stands for the ratio ws/bs. For an adsorbate level at the band centre, es = 0, the bonding state exists for r > √2 and has 1/q = √(r² − 1).
-/

open Real

namespace BondingStateOfAnAdsorbateOn

/-- With E = −bs(q + 1/q), the expression E − es + ws²q/bs, whose vanishing is the Schrödinger equation at the adsorbate site, equals −bs·q times the quadratic x² + (es/bs)x + 1 − ws²/bs² at x = 1/q. -/
theorem adsorbate_site_expression_eq_quadratic (q bs ws es : ℝ) (hq : 0 < q) (hbs : 0 < bs) (hws : 0 < ws) (hes : 0 < es) :
    (-bs) * (q + 1 / q) - es + ws ^ 2 * q / bs = (-bs) * q * (1 / q ^ 2 + es / (bs * q) + 1 - ws ^ 2 / bs ^ 2) := by
  field_simp
  ring

/-- For 1/q = √(r² − 1), the sum q + 1/q, which is the energy of the bonding state divided by −bs when es = 0, equals r²/√(r² − 1). -/
theorem bonding_energy_factor_at_band_centre (r : ℝ) (hr : 0 < r) (hne : √(r ^ 2 - 1) ≠ 0) :
    √(r ^ 2 - 1) + 1 / √(r ^ 2 - 1) = r ^ 2 / √(r ^ 2 - 1) := by
  grind

end BondingStateOfAnAdsorbateOn
